import Mathlib

/-!
# Kac weights and conformal block exponents in the Coulomb gas

In the Coulomb-gas description of minimal models, a vertex operator of charge α has conformal weight α(α − 2α₀), where α₀ > 0 parametrises the background charge. The screening charges are α₊ = 1/√q and α₋ = −√q, so q = α₋², 2α₀ = (1 − q)/√q, and the central charge is c = 1 − 6(1 − q)²/q. The Kac labels rr and ss, here positive reals, give the charge α(rr, ss) = (1 − rr)α₊/2 + (1 − ss)α₋/2. The primary field φ(rr, ss) has Kac weight h(rr, ss) = ((rr − ss·q)² − (1 − q)²)/(4q). The field ψ = φ(1, 2) has weight δ = (3q − 2)/4. With a = 2α(rr, ss)α₋ = rr − 1 + (1 − ss)q, the two conformal blocks of ⟨φ(∞)ψ(1)ψ(z)φ(0)⟩, for φ = φ(rr, ss), have leading exponents −a/2 and 1 + a/2 − q at z = 0.
-/

open Real

namespace KacWeightsAndConformalBlockExponents

/-- For the Kac charge α = α(rr, ss), the vertex-operator weight α(α − 2α₀) equals the Kac weight h(rr, ss). -/
theorem kac_charge_gives_kac_weight (q rr ss : ℝ) (hq : 0 < q) (hrr : 0 < rr) (hss : 0 < ss) :
    ((1 - rr) / (2 * √q) - (1 - ss) * √q / 2) * ((1 - rr) / (2 * √q) - (1 - ss) * √q / 2 - (1 - q) / √q) = ((rr - ss * q) ^ 2 - (1 - q) ^ 2) / (4 * q) := by
  field_simp
  rw [Real.sq_sqrt (by positivity)]
  ring

/-- The weight δ and the central charge c satisfy 6δ = q(4δ + c/2), which is the condition for L₂ to annihilate the state (L₋₁² − qL₋₂)|ψ⟩. -/
theorem level_two_null_vector_coefficient_condition (q : ℝ) (hq : 0 < q) :
    6 * (3 * q - 2) / 4 = q * (3 * q - 2 + (1 - 6 * (1 - q) ^ 2 / q) / 2) := by
  field_simp
  ring

/-- In terms of the charge product a = 2α(rr, ss)α₋, the Kac weight h(rr, ss) equals a(a + 2 − 2q)/(4q). -/
theorem kac_weight_in_terms_of_charge_product (q rr ss : ℝ) (hq : 0 < q) (hrr : 0 < rr) (hss : 0 < ss) :
    (rr - 1 + (1 - ss) * q) * (rr - 1 + (1 - ss) * q + 2 - 2 * q) / (4 * q) = ((rr - ss * q) ^ 2 - (1 - q) ^ 2) / (4 * q) := by
  ring

/-- The exponent h(rr, ss + 1) − h(rr, ss) − δ, belonging to φ(rr, ss + 1) in the operator product ψ × φ(rr, ss), equals −a/2. -/
theorem ope_exponent_for_raised_kac_label (q rr ss : ℝ) (hq : 0 < q) (hrr : 0 < rr) (hss : 0 < ss) :
    ((rr - (ss + 1) * q) ^ 2 - (rr - ss * q) ^ 2) / (4 * q) - (3 * q - 2) / 4 = (-(rr - 1 + (1 - ss) * q)) / 2 := by
  field_simp
  ring

/-- The exponent h(rr, ss − 1) − h(rr, ss) − δ, belonging to φ(rr, ss − 1) in the operator product ψ × φ(rr, ss), equals 1 + a/2 − q. -/
theorem ope_exponent_for_lowered_kac_label (q rr ss : ℝ) (hq : 0 < q) (hrr : 0 < rr) (hss : 0 < ss) :
    ((rr - (ss - 1) * q) ^ 2 - (rr - ss * q) ^ 2) / (4 * q) - (3 * q - 2) / 4 = 1 + (rr - 1 + (1 - ss) * q) / 2 - q := by
  field_simp
  ring

end KacWeightsAndConformalBlockExponents
